import Mathlib

/-!
# Stress intensity of a radial crack under a sharp particle pressed into silicon

A rigid particle, trapped between a soft pad and a model silicon wafer, presses a sharp corner into the wafer with a normal, quasi-static load p. The contact is taken to be plastic, with contact radius a and a mean pressure equal to the wafer hardness h, so p = π a² h. A half-penny crack of radius c, centred on the contact, is assumed to have the stress intensity factor K = q p / c^(3/2), where q is the dimensionless crack coefficient. Starter flaws have c = a, and a crack grows while K exceeds the wafer toughness. In the theorems, q, h, a, c and p are positive real numbers, and half-integer powers are written as powers of square roots, such as (√c)³ for c^(3/2).
-/

open Real

namespace StressIntensityOfARadialCrack

/-- For a starter flaw of radius c = a under the load π a² h, the stress intensity factor q π a² h / a^(3/2) equals q π h √a. -/
theorem starter_flaw_stress_intensity_eq_const_mul_sqrt_contact_radius (q h a : ℝ) (hq : 0 < q) (hh : 0 < h) (ha : 0 < a) :
    q * π * a ^ 2 * h / (√a) ^ 3 = q * π * h * √a := by
  grind

/-- At fixed load p, the derivative of the stress intensity factor q p / c^(3/2) with respect to the crack radius c is −3 q p / (2 c^(5/2)). -/
theorem deriv_stress_intensity_wrt_crack_radius_at_fixed_load (q c p : ℝ) (hq : 0 < q) (hc : 0 < c) (hp : 0 < p) :
    deriv (fun c ↦ q * p / (√c) ^ 3) c = (-3) * q * p / (2 * (√c) ^ 5) := by
  have hder : HasDerivAt (fun c ↦ q * p / (√c) ^ 3) _ c :=
    (hasDerivAt_const _ (q * p)).fun_div (((hasDerivAt_id' _).sqrt (by positivity)).fun_pow 3) (by positivity)
  rw [hder.deriv]
  field_simp
  ring

end StressIntensityOfARadialCrack
